import Mathlib

/-!
# Aspect-ratio lag in cyclic deep etching of silicon

A silicon trench is etched in cycles of fixed step times. One step deposits polymer; the next clears it from the floor during the clearing time, then etches the bare silicon until the step ends. Within a cycle the rates keep their values from its start. From cycle to cycle they vary exponentially with the aspect ratio A (depth over width): the silicon etch rate as exp(−al·A), the clearing time as exp(−gm·A). Here gm is the relative decrease per unit A of the polymer deposition rate minus that of the polymer removal rate. The etch step lasts t1, and t2 is the clearing time at A = 0. The variable u is A minus the aspect ratio at which the clearing time equals t1·al/(al + gm). Fu is the depth per cycle at u divided by its value at u = 0.
-/

open Real

namespace AspectRatioLagInCyclicDeep

/-- The depth per cycle, divided by the silicon etch rate at zero aspect ratio, has the derivative exp(−al·A)·((al + gm)·t2·exp(−gm·A) − al·t1) with respect to the aspect ratio A. -/
theorem deriv_depth_per_cycle_wrt_aspect_ratio (al gm A t1 t2 : ℝ) (hal : 0 < al) (hgm : 0 < gm) (hA : 0 < A) (ht1 : 0 < t1)
    (ht2 : 0 < t2) :
    deriv (fun A ↦ exp ((-al) * A) * (t1 - t2 * exp ((-gm) * A))) A = exp ((-al) * A) * ((al + gm) * t2 * exp ((-gm) * A) - al * t1) := by
  have hder : HasDerivAt (fun A ↦ exp ((-al) * A) * (t1 - t2 * exp ((-gm) * A))) _ A :=
    ((hasDerivAt_id' _).const_mul (-al)).exp.fun_mul ((((hasDerivAt_id' _).const_mul (-gm)).exp.const_mul t2).const_sub t1)
  rw [hder.deriv]
  ring

/-- The derivative of the relative depth per cycle with respect to u is zero at u = 0. -/
theorem deriv_relative_depth_per_cycle_at_zero_eq_zero (al gm : ℝ) (hal : 0 < al) (hgm : 0 < gm) :
    deriv (fun u ↦ ((al + gm) * exp ((-al) * u) - al * exp ((-(al + gm)) * u)) / gm) 0 = 0 := by
  have hder : HasDerivAt (fun u ↦ ((al + gm) * exp ((-al) * u) - al * exp ((-(al + gm)) * u)) / gm) _ 0 :=
    ((((hasDerivAt_id' _).const_mul (-al)).exp.const_mul (al + gm)).fun_sub (((hasDerivAt_id' _).const_mul (-(al + gm))).exp.const_mul al)).div_const gm
  rw [hder.deriv]
  ring

/-- The relative depth per cycle at u minus that at −u equals 2·(al·sinh((al + gm)·u) − (al + gm)·sinh(al·u))/gm. -/
theorem relative_depth_per_cycle_sub_reflected_eq_sinh (al gm u Fu : ℝ) (hal : 0 < al) (hgm : 0 < gm) (hu : 0 < u)
    (eFu : Fu = ((al + gm) * exp ((-al) * u) - al * exp ((-(al + gm)) * u)) / gm) :
    Fu - ((al + gm) * exp ((-al) * (-u)) - al * exp ((-(al + gm)) * (-u))) / gm = 2 * (al * sinh ((al + gm) * u) - (al + gm) * sinh (al * u)) / gm := by
  subst eFu
  simp only [Real.sinh_eq, Real.cosh_eq, Real.tanh_eq_sinh_div_cosh]
  field_simp
  ring

end AspectRatioLagInCyclicDeep
